import Mathlib

/-!
# Sensitivity of SiGe layer composition to precursor loading

A silicon-germanium layer grows steadily in mask windows that open the fraction f of a wafer. The suffixes G and S denote the germanium and silicon precursors, each carrying one atom of its element. CG and CS are their number densities above the boundary layer, kG and kS their surface rate constants, hG and hS their gas-side transfer coefficients per total wafer area (k and h are velocities).

The mask consumes nothing, no atom leaves the layer, and incorporation is first order and independent. With c the density just above the wafer, uniform over windows and mask, supply balances consumption: h(C − c) = f·k·c. The missing fraction (C − c)/C is then (f·k/h)/(1 + f·k/h). The logarithms are taken of the layer's Ge/Si atom ratio, the ratio of the fluxes k·c. In the last theorem this ratio is y, and y/(1 + y) is the germanium atomic fraction.
-/

open Real

namespace SensitivityOfSigeLayerCompositionTo

/-- The derivative of the logarithm of the Ge/Si ratio with respect to the logarithm of the open fraction, all else held fixed, is the missing fraction of the silicon precursor minus that of the germanium precursor. -/
theorem log_sensitivity_of_ge_si_ratio_to_open_fraction (f kG kS hG hS CG CS : ℝ) (hf : 0 < f) (hkG : 0 < kG) (hkS : 0 < kS) (hhG : 0 < hG)
    (hhS : 0 < hS) (hCG : 0 < CG) (hCS : 0 < CS) :
    f * deriv (fun f ↦ log (kG * CG * (1 + f * kS / hS) / (kS * CS * (1 + f * kG / hG)))) f = f * kS / hS / (1 + f * kS / hS) - f * kG / hG / (1 + f * kG / hG) := by
  have hder : HasDerivAt (fun f ↦ log (kG * CG * (1 + f * kS / hS) / (kS * CS * (1 + f * kG / hG)))) _ f :=
    ((((((hasDerivAt_id' _).mul_const kS).div_const hS).const_add 1).const_mul (kG * CG)).fun_div (((((hasDerivAt_id' _).mul_const kG).div_const hG).const_add 1).const_mul (kS * CS)) (by positivity)).log (by positivity)
  rw [hder.deriv]
  field_simp

/-- The derivative of the logarithm of the Ge/Si ratio with respect to the logarithm of the germanium surface rate constant, all else held fixed, is one minus the missing fraction of the germanium precursor. -/
theorem log_sensitivity_of_ge_si_ratio_to_ge_rate_constant (f kG kS hG hS CG CS : ℝ) (hf : 0 < f) (hkG : 0 < kG) (hkS : 0 < kS) (hhG : 0 < hG)
    (hhS : 0 < hS) (hCG : 0 < CG) (hCS : 0 < CS) :
    kG * deriv (fun kG ↦ log (kG * CG * (1 + f * kS / hS) / (kS * CS * (1 + f * kG / hG)))) kG = 1 - f * kG / hG / (1 + f * kG / hG) := by
  have hder : HasDerivAt (fun kG ↦ log (kG * CG * (1 + f * kS / hS) / (kS * CS * (1 + f * kG / hG)))) _ kG :=
    ((((hasDerivAt_id' _).mul_const CG).mul_const (1 + f * kS / hS)).fun_div (((((hasDerivAt_id' _).const_mul f).div_const hG).const_add 1).const_mul (kS * CS)) (by positivity)).log (by positivity)
  rw [hder.deriv]
  field_simp

/-- The derivative of the logarithm of the Ge/Si ratio with respect to the logarithm of the germanium precursor's density above the boundary layer, all else held fixed, is one. -/
theorem log_sensitivity_of_ge_si_ratio_to_ge_concentration (f kG kS hG hS CG CS : ℝ) (hf : 0 < f) (hkG : 0 < kG) (hkS : 0 < kS) (hhG : 0 < hG)
    (hhS : 0 < hS) (hCG : 0 < CG) (hCS : 0 < CS) :
    CG * deriv (fun CG ↦ log (kG * CG * (1 + f * kS / hS) / (kS * CS * (1 + f * kG / hG)))) CG = 1 := by
  have hder : HasDerivAt (fun CG ↦ log (kG * CG * (1 + f * kS / hS) / (kS * CS * (1 + f * kG / hG)))) _ CG :=
    ((((hasDerivAt_id' _).const_mul kG).mul_const (1 + f * kS / hS)).div_const (kS * CS * (1 + f * kG / hG))).log (by positivity)
  rw [hder.deriv]
  field_simp

/-- The derivative of the germanium atomic fraction with respect to the logarithm of the Ge/Si ratio is the germanium fraction times one minus the germanium fraction. -/
theorem ge_fraction_derivative_in_log_ge_si_ratio (y : ℝ) (hy : 0 < y) :
    deriv (fun y ↦ y / (1 + y)) y * y = y / (1 + y) * (1 - y / (1 + y)) := by
  have hder : HasDerivAt (fun y ↦ y / (1 + y)) _ y :=
    (hasDerivAt_id' _).fun_div ((hasDerivAt_id' _).const_add 1) (by positivity)
  rw [hder.deriv]
  field_simp

end SensitivityOfSigeLayerCompositionTo
